import Mathlib

/-!
# Complex-scaled Stark operator: additivity of the damping exponent and the bound for a Coulomb well

A particle (ħ = m = 1) in the potential f·z, f > 0, is complex-scaled by the angle th = θ, 0 < θ < π/3, giving H₀ = e^(−2iθ)p²/2 + e^(iθ)fz. Two results serve as premises.

In one dimension, the semigroup generated by −ie^(−iθ)H₀ carries momentum k + ft to k and multiplies the amplitude by exp(−ie^(−3iθ)Φ(k,t)/2), where Φ(k,t) = t(k + ft/2)² + f²t³/12. Both t and u are intervals of auxiliary, not physical, time.

In three dimensions, adding the scaled Coulomb well −Ze^(−iθ)/r of strength Z > 0 gives H. For a normalised state ψ with P = ‖pψ‖, the Schwarz and Hardy inequalities bound Im(e^(−iθ)⟨ψ,Hψ⟩) above by −sg·P²/2 + 2ZP·sin(2θ). Here sg stands for sin(3θ); the theorems treat it as an arbitrary positive number.
-/

open Real

namespace ComplexScaledStarkOperatorAdditivityOf

/-- For positive intervals t and u, the function Φ in the damping exponent satisfies Φ(k, t + u) = Φ(k, t) + Φ(k + ft, u). -/
theorem damping_exponent_additive_along_characteristic (k t u f : ℝ) (ht : 0 < t) (hu : 0 < u) (hf : 0 < f) :
    (t + u) * (k + f * (t + u) / 2) ^ 2 + f ^ 2 * (t + u) ^ 3 / 12 = t * (k + f * t / 2) ^ 2 + f ^ 2 * t ^ 3 / 12 + u * (k + f * t + f * u / 2) ^ 2 + f ^ 2 * u ^ 3 / 12 := by
  ring

/-- The derivative with respect to P of the Coulomb-well bound −sg·P²/2 + 2ZP·sin(2θ) vanishes at P = 2Z·sin(2θ)/sg. -/
theorem coulomb_bound_stationary_point (sg Z th : ℝ) (hsg : 0 < sg) (hZ : 0 < Z) (hth : 0 < th) :
    deriv (fun P ↦ (-sg) * P ^ 2 / 2 + 2 * Z * P * sin (2 * th)) (2 * Z * sin (2 * th) / sg) = 0 := by
  have hder : HasDerivAt (fun P ↦ (-sg) * P ^ 2 / 2 + 2 * Z * P * sin (2 * th)) _ (2 * Z * sin (2 * th) / sg) :=
    ((((hasDerivAt_id' _).fun_pow 2).const_mul (-sg)).div_const 2).fun_add (((hasDerivAt_id' _).const_mul (2 * Z)).mul_const (sin (2 * th)))
  rw [hder.deriv]
  grind

/-- At P = 2Z·sin(2θ)/sg, the Coulomb-well bound −sg·P²/2 + 2ZP·sin(2θ) equals 2Z²·sin²(2θ)/sg. -/
theorem coulomb_bound_value_at_stationary_point (sg Z th : ℝ) (hsg : 0 < sg) (hZ : 0 < Z) (hth : 0 < th) :
    (-sg) * (2 * Z * sin (2 * th) / sg) ^ 2 / 2 + 2 * Z * (2 * Z * sin (2 * th) / sg) * sin (2 * th) = 2 * Z ^ 2 * (sin (2 * th)) ^ 2 / sg := by
  field_simp
  ring

end ComplexScaledStarkOperatorAdditivityOf
